import Mathlib

/-!
# Heat flow from a radiating filament into its cold clamps

A filament of radius rs carries a steady current between clamps at temperature Tl. Its thermal conductivity ks, emissivity es and resistivity are constant, its temperature T is uniform over each cross-section, and its surface loses heat only by radiation; ss is the Stefan–Boltzmann constant. Joule heat and radiation balance at the temperature Th, which a long wire reaches far from the clamps. With x the distance from a clamp, the heat balance is d²T/dx² = 2 es ss/(ks rs) · (T⁴ − Th⁴).

The ratio y is T/Th, and m is its value at mid-span of a wire of finite length. The polynomial g(y) = 4 − 5y + y⁵, taken at the clamp, is proportional to the squared heat flux into the clamp of a long wire. For a finite wire, g(y) − g(m) takes its place.
-/

open Real

namespace HeatFlowFromARadiatingFilament

/-- The derivative of 2 es ss/(ks rs) · (T⁴ − Th⁴), the curvature of the temperature profile, with respect to T at T = Th is 8 es ss Th³/(ks rs). This is the inverse square of the decay length near Th. -/
theorem deriv_curvature_at_balance_temperature (Th ks rs es ss : ℝ) (hTh : 0 < Th) (hks : 0 < ks) (hrs : 0 < rs) (hes : 0 < es)
    (hss : 0 < ss) :
    deriv (fun T ↦ 2 * es * ss / (ks * rs) * (T ^ 4 - Th ^ 4)) Th = 8 * es * ss * Th ^ 3 / (ks * rs) := by
  have hder : HasDerivAt (fun T ↦ 2 * es * ss / (ks * rs) * (T ^ 4 - Th ^ 4)) _ Th :=
    (((hasDerivAt_id' _).fun_pow 4).sub_const (Th ^ 4)).const_mul (2 * es * ss / (ks * rs))
  rw [hder.deriv]
  ring

/-- The polynomial g(y) = 4 − 5y + y⁵ equals (1 − y)² times 4 + 3y + 2y² + y³. -/
theorem long_wire_flux_polynomial_factorization (y : ℝ) (hy : 0 < y) :
    4 - 5 * y + y ^ 5 = (1 - y) ^ 2 * (4 + 3 * y + 2 * y ^ 2 + y ^ 3) := by
  ring

/-- For a wire of finite length, the difference g(y) − g(m) contains the factor m − y, the distance of the temperature ratio from its mid-span value. The other factor is 5 − (m⁴ + m³y + m²y² + my³ + y⁴). -/
theorem finite_wire_flux_polynomial_factorization (y m : ℝ) (hy : 0 < y) (hm : 0 < m) :
    4 - 5 * y + y ^ 5 - (4 - 5 * m + m ^ 5) = (m - y) * (5 - (m ^ 4 + m ^ 3 * y + m ^ 2 * y ^ 2 + m * y ^ 3 + y ^ 4)) := by
  ring

/-- The expression for the squared heat flux into the clamp of a long wire, minus the expression −4 ks es ss (Th⁵ − Tl⁵)/(5 rs) obtained when Joule heat is omitted, equals 4 ks es ss Th⁴ (Th − Tl)/rs. -/
theorem joule_contribution_to_squared_clamp_flux (Th Tl ks rs es ss : ℝ) (hTh : 0 < Th) (hTl : 0 < Tl) (hks : 0 < ks) (hrs : 0 < rs)
    (hes : 0 < es) (hss : 0 < ss) :
    4 * ks * es * ss / rs * (4 * Th ^ 5 / 5 - Th ^ 4 * Tl + Tl ^ 5 / 5) + 4 * ks * es * ss / (5 * rs) * (Th ^ 5 - Tl ^ 5) = 4 * ks * es * ss / rs * Th ^ 4 * (Th - Tl) := by
  ring

end HeatFlowFromARadiatingFilament
